import Mathlib

/-!
# Squeeze film under constant force and wall slip

A long, rigid flat strip of length Ls and width Ws is pushed by a constant force Fs toward a parallel fixed wall. The narrow gap is filled with a Newtonian fluid of viscosity eta and constant density, and inertia is neglected. The gap starts at g0, and t is the time. With fluid sticking to both surfaces, the film resists with the force Ks·v/h³ at gap h and closing speed v, where Ks = eta·Ls·Ws³. The gap under the constant force is hsol; htrial = g0·exp(−t) is a prescribed trial gap, with t there in units of its decay time.

For flow with slip, g is the gap at a given instant, z the distance from the fixed wall, ell the slip length on both surfaces, and G = −dp/dx the pressure drop per length along the width. The velocity along the width is G/(2·eta)·(z(g − z) + ell·g).
-/

open Real

namespace SqueezeFilmUnderConstantForceAnd

/-- The gap g0/√(1 + 2·Fs·g0²·t/Ks) changes at the rate −Fs·hsol³/Ks, as the balance between the applied force and the film force requires. -/
theorem gap_solution_satisfies_closing_equation (eta Ls Ws Fs g0 t Ks hsol : ℝ) (heta : 0 < eta) (hLs : 0 < Ls) (hWs : 0 < Ws)
    (hFs : 0 < Fs) (hg0 : 0 < g0) (ht : 0 < t) (eKs : Ks = eta * Ls * Ws ^ 3)
    (ehsol : hsol = g0 / √(1 + 2 * Fs * g0 ^ 2 * t / Ks)) :
    deriv (fun t ↦ g0 / √(1 + 2 * Fs * g0 ^ 2 * t / (eta * Ls * Ws ^ 3))) t = (-Fs) * hsol ^ 3 / Ks := by
  subst ehsol eKs
  have hder : HasDerivAt (fun t ↦ g0 / √(1 + 2 * Fs * g0 ^ 2 * t / (eta * Ls * Ws ^ 3))) _ t :=
    (hasDerivAt_const _ g0).fun_div (((((hasDerivAt_id' _).const_mul (2 * Fs * g0 ^ 2)).div_const (eta * Ls * Ws ^ 3)).const_add 1).sqrt (by positivity)) (by positivity)
  rw [hder.deriv]
  ring

/-- For the exponentially shrinking trial gap h = g0·exp(−t), the time derivative of Ks/(2h²) equals −Ks·(dh/dt)/h³, which is the film force at that gap and closing speed. -/
theorem film_impulse_derivative_for_exponential_gap (eta Ls Ws g0 t Ks htrial : ℝ) (heta : 0 < eta) (hLs : 0 < Ls) (hWs : 0 < Ws)
    (hg0 : 0 < g0) (ht : 0 < t) (eKs : Ks = eta * Ls * Ws ^ 3)
    (ehtrial : htrial = g0 * exp (-t)) :
    deriv (fun t ↦ eta * Ls * Ws ^ 3 / (2 * (g0 * exp (-t)) ^ 2)) t = (-Ks) * deriv (fun t ↦ g0 * exp (-t)) t / htrial ^ 3 := by
  subst ehtrial eKs
  have hder1 : HasDerivAt (fun t ↦ eta * Ls * Ws ^ 3 / (2 * (g0 * exp (-t)) ^ 2)) _ t :=
    (hasDerivAt_const _ (eta * Ls * Ws ^ 3)).fun_div ((((hasDerivAt_id' _).fun_neg.exp.const_mul g0).fun_pow 2).const_mul 2) (by positivity)
  have hder2 : HasDerivAt (fun t ↦ g0 * exp (-t)) _ t :=
    (hasDerivAt_id' _).fun_neg.exp.const_mul g0
  rw [hder1.deriv, hder2.deriv]
  field_simp
  ring

/-- At the fixed wall, z = 0, the velocity of the slip profile equals ell times its derivative with respect to z. -/
theorem slip_condition_at_fixed_wall (g eta ell G : ℝ) (hg : 0 < g) (heta : 0 < eta) (hell : 0 < ell) (hG : 0 < G) :
    G / (2 * eta) * (0 * (g - 0) + ell * g) = ell * deriv (fun z ↦ G / (2 * eta) * (z * (g - z) + ell * g)) 0 := by
  have hder : HasDerivAt (fun z ↦ G / (2 * eta) * (z * (g - z) + ell * g)) _ 0 :=
    (((hasDerivAt_id' _).fun_mul ((hasDerivAt_id' _).const_sub g)).add_const (ell * g)).const_mul (G / (2 * eta))
  rw [hder.deriv]
  ring

/-- At the strip's face, z = g, the velocity of the slip profile equals −ell times its derivative with respect to z. -/
theorem slip_condition_at_strip_face (g eta ell G : ℝ) (hg : 0 < g) (heta : 0 < eta) (hell : 0 < ell) (hG : 0 < G) :
    G / (2 * eta) * (g * (g - g) + ell * g) = (-ell) * deriv (fun z ↦ G / (2 * eta) * (z * (g - z) + ell * g)) g := by
  have hder : HasDerivAt (fun z ↦ G / (2 * eta) * (z * (g - z) + ell * g)) _ g :=
    (((hasDerivAt_id' _).fun_mul ((hasDerivAt_id' _).const_sub g)).add_const (ell * g)).const_mul (G / (2 * eta))
  rw [hder.deriv]
  ring

end SqueezeFilmUnderConstantForceAnd
